import Mathlib

/-!
# Bimolecular Langmuir–Hinshelwood rate on two neighbouring sites

Two gases A and B (for example oxygen and silane in silicon dioxide deposition) compete for two neighbouring surface sites. Each site is empty or holds one intact molecule, and adsorbed molecules do not interact. A pair AB or BA reacts with rate constant k_r, slowly compared with adsorption and desorption, so to leading order in k_r the sites are independent and in adsorption equilibrium.

The symbols a = K_A·P_A and b = K_B·P_B are the reduced pressures (adsorption constant times partial pressure), both positive. The coverage of A is th = a/(1 + a + b). The reaction rate per pair divided by k_r is w = 2ab/(1 + a + b)², called the reduced rate. Derivatives are with respect to a at fixed b and temperature, and log is the natural logarithm. The reaction order in A is a·∂(log w)/∂a.
-/

open Real

namespace BimolecularLangmuirHinshelwoodRateOnTwo

/-- The reduced rate equals 2b/(1 + b) times th·(1 − th), where th is the coverage of A. -/
theorem rate_in_terms_of_coverage (a b th w : ℝ) (ha : 0 < a) (hb : 0 < b) (eth : th = a / (1 + a + b))
    (ew : w = 2 * a * b / (1 + a + b) ^ 2) :
    w = 2 * b / (1 + b) * th * (1 - th) := by
  subst ew eth
  field_simp
  ring

/-- At fixed b, the derivative of the reduced rate with respect to a vanishes at a = 1 + b. -/
theorem rate_stationary_at_a_eq_one_add_b (b : ℝ) (hb : 0 < b) :
    deriv (fun a ↦ 2 * a * b / (1 + a + b) ^ 2) (1 + b) = 0 := by
  have hder : HasDerivAt (fun a ↦ 2 * a * b / (1 + a + b) ^ 2) _ (1 + b) :=
    (((hasDerivAt_id' _).const_mul 2).mul_const b).fun_div ((((hasDerivAt_id' _).const_add 1).add_const b).fun_pow 2) (by positivity)
  rw [hder.deriv]
  ring

/-- At a = 1 + b, the reduced rate equals 2b/[4(1 + b)]. -/
theorem rate_value_at_a_eq_one_add_b (b : ℝ) (hb : 0 < b) :
    2 * (1 + b) * b / (1 + (1 + b) + b) ^ 2 = 2 * b / (4 * (1 + b)) := by
  field_simp
  ring

/-- At fixed b, a times the derivative of the coverage of A with respect to a equals th·(1 − th). -/
theorem coverage_slope_in_log_pressure (a b th : ℝ) (ha : 0 < a) (hb : 0 < b) (eth : th = a / (1 + a + b)) :
    a * deriv (fun a ↦ a / (1 + a + b)) a = th * (1 - th) := by
  subst eth
  have hder : HasDerivAt (fun a ↦ a / (1 + a + b)) _ a :=
    (hasDerivAt_id' _).fun_div (((hasDerivAt_id' _).const_add 1).add_const b) (by positivity)
  rw [hder.deriv]
  field_simp

/-- At fixed b, replacing a by (1 + b)²/a leaves the reduced rate unchanged. -/
theorem rate_invariant_under_pressure_inversion (a b w : ℝ) (ha : 0 < a) (hb : 0 < b) (ew : w = 2 * a * b / (1 + a + b) ^ 2) :
    2 * ((1 + b) ^ 2 / a) * b / (1 + (1 + b) ^ 2 / a + b) ^ 2 = w := by
  subst ew
  field_simp
  ring

end BimolecularLangmuirHinshelwoodRateOnTwo
